import Mathlib

/-!
# Eliminating one variable of a linear pair: relaxation rates and hole trapping

Deviations x, y from a stationary state obey ẋ = −ax+by, ẏ = d·x−cy, with positive rates and ac > bd. For y(0)=0, x(t)/x(0) = w·exp(−l1·t)+(1−w)·exp(−l2·t), with slow rate l1 and fast rate l2. Eliminating y gives the memory kernel bd·exp(−ct), whose first moment is ep = bd/c². The Markov rate is gam = a−bd/c.

In the application, holes in a nondegenerate n-type semiconductor (free density p, equilibrium value peq, recombination lifetime ts) exchange with single-level traps of density Ns. With trapped-hole density mt, the capture and emission rates per volume are Bs·p·(Ns−mt) and Bs·ps·mt; Bs is the capture coefficient and Bs·ps the emission rate per trapped hole. At equilibrium mt = meq and the traps' hole occupancy is feq. Linearising with x = p−peq, y = mt−meq gives b = c = cS and d = dS.
-/

open Real

namespace EliminatingOneVariableOfALinear

/-- With l1 and l2 equal to (a + c ∓ √((a − c)² + 4bd))/2, the slow weight w = (c − l1)/(l2 − l1) can also be written as 1/(1 + bd/(c − l1)²). -/
theorem slow_weight_alternative_form (a b c d l1 l2 w : ℝ) (ha : 0 < a) (hb : 0 < b) (hc : 0 < c) (hd : 0 < d)
    (hne : l2 - l1 ≠ 0) (hne1 : 1 + b * d / (c - l1) ^ 2 ≠ 0) (hne2 : (c - l1) ^ 2 ≠ 0)
    (el1 : l1 = (a + c - √((a - c) ^ 2 + 4 * b * d)) / 2)
    (el2 : l2 = (a + c + √((a - c) ^ 2 + 4 * b * d)) / 2) (ew : w = (c - l1) / (l2 - l1)) :
    w = 1 / (1 + b * d / (c - l1) ^ 2) := by
  subst ew el2 el1
  grind

/-- The decay times 1/l1 and 1/l2, weighted by w and 1 − w, add up to the Markov decay time 1/gam. -/
theorem weighted_mean_decay_time_eq_markov_time (a b c d gam l1 l2 w : ℝ) (ha : 0 < a) (hb : 0 < b) (hc : 0 < c) (hd : 0 < d)
    (hne : l2 - l1 ≠ 0) (hne1 : l1 ≠ 0) (hne2 : l2 ≠ 0) (hne3 : gam ≠ 0)
    (egam : gam = a - b * d / c) (el1 : l1 = (a + c - √((a - c) ^ 2 + 4 * b * d)) / 2)
    (el2 : l2 = (a + c + √((a - c) ^ 2 + 4 * b * d)) / 2) (ew : w = (c - l1) / (l2 - l1)) :
    w / l1 + (1 - w) / l2 = 1 / gam := by
  subst ew el2 el1 egam
  grind

/-- The ratio a/c is the sum of gam/c and the first moment ep = bd/c² of the memory kernel. -/
theorem rate_ratio_eq_markov_ratio_plus_kernel_moment (a b c d ep gam : ℝ) (ha : 0 < a) (hb : 0 < b) (hc : 0 < c) (hd : 0 < d)
    (eep : ep = b * d / c ^ 2) (egam : gam = a - b * d / c) :
    a / c = gam / c + ep := by
  subst egam eep
  ring

/-- The decay rates l1 and l2, weighted by w and 1 − w, add up to the rate a. -/
theorem weighted_mean_decay_rate_eq_a (a b c d l1 l2 w : ℝ) (ha : 0 < a) (hb : 0 < b) (hc : 0 < c) (hd : 0 < d)
    (hne : l2 - l1 ≠ 0) (el1 : l1 = (a + c - √((a - c) ^ 2 + 4 * b * d)) / 2)
    (el2 : l2 = (a + c + √((a - c) ^ 2 + 4 * b * d)) / 2) (ew : w = (c - l1) / (l2 - l1)) :
    w * l1 + (1 - w) * l2 = a := by
  subst ew el2 el1
  grind

/-- At the free-hole density peq and the trapped-hole density meq = Ns·feq, with occupancy feq = peq/(peq + ps), the capture rate equals the emission rate. -/
theorem capture_balances_emission_at_equilibrium (Bs Ns ps peq feq meq : ℝ) (hBs : 0 < Bs) (hNs : 0 < Ns) (hps : 0 < ps) (hpeq : 0 < peq)
    (efeq : feq = peq / (peq + ps)) (emeq : meq = Ns * feq) :
    Bs * peq * (Ns - meq) = Bs * ps * meq := by
  subst emeq efeq
  field_simp
  ring

/-- With the free-hole density held at peq, the derivative of its rate of change with respect to the trapped-hole density mt, taken at meq, is cS = Bs·(peq + ps). -/
theorem free_hole_rate_slope_in_trapped_density (Bs Ns ps peq ts cS feq meq : ℝ) (hBs : 0 < Bs) (hNs : 0 < Ns) (hps : 0 < ps)
    (hpeq : 0 < peq) (hts : 0 < ts) (ecS : cS = Bs * (peq + ps))
    (efeq : feq = peq / (peq + ps)) (emeq : meq = Ns * feq) :
    deriv (fun mt ↦ (-(peq - peq)) / ts - (Bs * peq * (Ns - mt) - Bs * ps * mt)) meq = cS := by
  subst emeq efeq ecS
  have hder : HasDerivAt (fun mt ↦ (-(peq - peq)) / ts - (Bs * peq * (Ns - mt) - Bs * ps * mt)) _ (Ns * (peq / (peq + ps))) :=
    ((((hasDerivAt_id' _).const_sub Ns).const_mul (Bs * peq)).fun_sub ((hasDerivAt_id' _).const_mul (Bs * ps))).const_sub ((-(peq - peq)) / ts)
  rw [hder.deriv]
  ring

/-- With the free-hole density held at peq, the derivative of the net capture rate (capture minus emission) with respect to the trapped-hole density mt, taken at meq, is −cS = −Bs·(peq + ps). -/
theorem net_capture_rate_slope_in_trapped_density (Bs Ns ps peq cS feq meq : ℝ) (hBs : 0 < Bs) (hNs : 0 < Ns) (hps : 0 < ps)
    (hpeq : 0 < peq) (ecS : cS = Bs * (peq + ps)) (efeq : feq = peq / (peq + ps))
    (emeq : meq = Ns * feq) :
    deriv (fun mt ↦ Bs * peq * (Ns - mt) - Bs * ps * mt) meq = -cS := by
  subst emeq efeq ecS
  have hder : HasDerivAt (fun mt ↦ Bs * peq * (Ns - mt) - Bs * ps * mt) _ (Ns * (peq / (peq + ps))) :=
    (((hasDerivAt_id' _).const_sub Ns).const_mul (Bs * peq)).fun_sub ((hasDerivAt_id' _).const_mul (Bs * ps))
  rw [hder.deriv]
  ring

/-- For dS = Bs·Ns·(1 − feq), cS = Bs·(peq + ps) and feq = peq/(peq + ps), the ratio dS/cS equals Ns·ps/(peq + ps)², which does not contain the capture coefficient Bs. -/
theorem trap_rate_ratio_in_terms_of_densities (Bs Ns ps peq cS feq dS : ℝ) (hBs : 0 < Bs) (hNs : 0 < Ns) (hps : 0 < ps)
    (hpeq : 0 < peq) (ecS : cS = Bs * (peq + ps)) (efeq : feq = peq / (peq + ps))
    (edS : dS = Bs * Ns * (1 - feq)) :
    dS / cS = Ns * ps / (peq + ps) ^ 2 := by
  subst edS efeq ecS
  field_simp
  ring

/-- In terms of the equilibrium hole occupancy feq = peq/(peq + ps), the ratio dS/cS equals Ns·feq·(1 − feq)/peq. -/
theorem trap_rate_ratio_in_terms_of_occupancy (Bs Ns ps peq cS feq dS : ℝ) (hBs : 0 < Bs) (hNs : 0 < Ns) (hps : 0 < ps)
    (hpeq : 0 < peq) (ecS : cS = Bs * (peq + ps)) (efeq : feq = peq / (peq + ps))
    (edS : dS = Bs * Ns * (1 - feq)) :
    dS / cS = Ns * feq * (1 - feq) / peq := by
  subst edS efeq ecS
  field_simp

end EliminatingOneVariableOfALinear
